import Mathlib

/-!
# Elastic relations of the diamond lattice with bond-stretching and bond-bending forces

A diamond-structure crystal with lattice constant a, at zero pressure, has only nearest-neighbour bond-stretching energy and bond-bending energy with a double zero at the tetrahedral angle. Deformations are small; energies are per undeformed volume.

P11 and P12 are the elastic constants C₁₁ and C₁₂, Bs is the bulk modulus B = (C₁₁+2C₁₂)/3, and Ss is S = C₁₁−C₁₂; each is assumed positive. e1, e2, e3 are the normal strains along the cube axes, Tdil their sum, and Dv the sum of their squared deviations from Tdil/3. x is the engineering shear strain 2ε₂₃, and y the relative sublattice displacement along axis 1 in units of a/4.

The shear energy, taken as given, is Wsh = B(x+y)²/2 + S(x−2y)²/18, stretching plus bending. zs is Kleinman's internal-strain parameter ζ = (9B−2S)/(9B+4S), and C44s is the relaxed shear constant C₄₄ = 9BS/(9B+4S).
-/

open Real

namespace ElasticRelationsOfTheDiamondLattice

/-- The cubic elastic energy of the normal strains equals a dilation part (C₁₁+2C₁₂)·Tdil²/6 plus a volume-conserving part (C₁₁−C₁₂)·Dv/2. -/
theorem normal_strain_energy_splits_into_dilation_and_deviatoric_parts (e1 e2 e3 P11 P12 Tdil Dv : ℝ) (hP11 : 0 < P11) (hP12 : 0 < P12)
    (eTdil : Tdil = e1 + e2 + e3)
    (eDv : Dv = (e1 - Tdil / 3) ^ 2 + (e2 - Tdil / 3) ^ 2 + (e3 - Tdil / 3) ^ 2) :
    P11 * (e1 ^ 2 + e2 ^ 2 + e3 ^ 2) / 2 + P12 * (e1 * e2 + e2 * e3 + e3 * e1) = (P11 + 2 * P12) * Tdil ^ 2 / 6 + (P11 - P12) * Dv / 2 := by
  subst eDv eTdil
  ring

/-- At fixed shear strain x, the derivative of the shear energy with respect to the sublattice displacement y vanishes at y = −ζx. The equation is written with B added to both sides. -/
theorem shear_energy_stationary_at_kleinman_displacement (x Bs Ss zs : ℝ) (hBs : 0 < Bs) (hSs : 0 < Ss)
    (ezs : zs = (9 * Bs - 2 * Ss) / (9 * Bs + 4 * Ss)) :
    deriv (fun y ↦ Bs * (x + y) ^ 2 / 2 + Ss * (x - 2 * y) ^ 2 / 18) ((-zs) * x) + Bs = Bs := by
  subst ezs
  have hder : HasDerivAt (fun y ↦ Bs * (x + y) ^ 2 / 2 + Ss * (x - 2 * y) ^ 2 / 18) _ ((-((9 * Bs - 2 * Ss) / (9 * Bs + 4 * Ss))) * x) :=
    (((((hasDerivAt_id' _).const_add x).fun_pow 2).const_mul Bs).div_const 2).fun_add ((((((hasDerivAt_id' _).const_mul 2).const_sub x).fun_pow 2).const_mul Ss).div_const 18)
  rw [hder.deriv]
  field_simp
  ring

/-- The internal-strain parameter satisfies 1−ζ = 6S/(9B+4S). -/
theorem one_sub_kleinman_parameter_eq (Bs Ss zs : ℝ) (hBs : 0 < Bs) (hSs : 0 < Ss)
    (ezs : zs = (9 * Bs - 2 * Ss) / (9 * Bs + 4 * Ss)) :
    1 - zs = 6 * Ss / (9 * Bs + 4 * Ss) := by
  subst ezs
  field_simp
  ring

/-- The internal-strain parameter satisfies 1+2ζ = 27B/(9B+4S). -/
theorem one_add_twice_kleinman_parameter_eq (Bs Ss zs : ℝ) (hBs : 0 < Bs) (hSs : 0 < Ss)
    (ezs : zs = (9 * Bs - 2 * Ss) / (9 * Bs + 4 * Ss)) :
    1 + 2 * zs = 27 * Bs / (9 * Bs + 4 * Ss) := by
  subst ezs
  field_simp
  ring

/-- The stretching contribution B(1−ζ)² and the bending contribution S(1+2ζ)²/9 add up to the relaxed shear constant C₄₄ = 9BS/(9B+4S). -/
theorem stretching_and_bending_parts_sum_to_relaxed_shear_constant (Bs Ss C44s zs : ℝ) (hBs : 0 < Bs) (hSs : 0 < Ss)
    (eC44s : C44s = 9 * Bs * Ss / (9 * Bs + 4 * Ss))
    (ezs : zs = (9 * Bs - 2 * Ss) / (9 * Bs + 4 * Ss)) :
    Bs * (1 - zs) ^ 2 + Ss * (1 + 2 * zs) ^ 2 / 9 = C44s := by
  subst ezs eC44s
  field_simp
  ring

/-- For any shear strain x and sublattice displacement y, the shear energy equals the relaxed energy C₄₄x²/2 plus (B+4S/9)(y+ζx)²/2. -/
theorem shear_energy_eq_relaxed_energy_add_square (x y Bs Ss C44s Wsh zs : ℝ) (hBs : 0 < Bs) (hSs : 0 < Ss)
    (eC44s : C44s = 9 * Bs * Ss / (9 * Bs + 4 * Ss))
    (eWsh : Wsh = Bs * (x + y) ^ 2 / 2 + Ss * (x - 2 * y) ^ 2 / 18)
    (ezs : zs = (9 * Bs - 2 * Ss) / (9 * Bs + 4 * Ss)) :
    Wsh = C44s * x ^ 2 / 2 + (Bs + 4 * Ss / 9) * (y + zs * x) ^ 2 / 2 := by
  subst ezs eWsh eC44s
  field_simp
  ring

/-- The stretching contribution B(1−ζ)² makes up the fraction 4S/(9B+4S) of the relaxed shear constant. -/
theorem stretching_fraction_of_relaxed_shear_constant (Bs Ss C44s zs : ℝ) (hBs : 0 < Bs) (hSs : 0 < Ss)
    (eC44s : C44s = 9 * Bs * Ss / (9 * Bs + 4 * Ss))
    (ezs : zs = (9 * Bs - 2 * Ss) / (9 * Bs + 4 * Ss)) :
    Bs * (1 - zs) ^ 2 / C44s = 4 * Ss / (9 * Bs + 4 * Ss) := by
  subst ezs eC44s
  field_simp
  ring

/-- The Zener anisotropy ratio 2C₄₄/S equals 2(1+2ζ)/3. -/
theorem zener_ratio_in_terms_of_kleinman_parameter (Bs Ss C44s zs : ℝ) (hBs : 0 < Bs) (hSs : 0 < Ss)
    (eC44s : C44s = 9 * Bs * Ss / (9 * Bs + 4 * Ss))
    (ezs : zs = (9 * Bs - 2 * Ss) / (9 * Bs + 4 * Ss)) :
    2 * C44s / Ss = 2 * (1 + 2 * zs) / 3 := by
  subst ezs eC44s
  field_simp
  ring

/-- For C₁₁ = 10C₁₂, the internal-strain parameter, written as (C₁₁+8C₁₂)/(7C₁₁+2C₁₂), equals 1/4. -/
theorem kleinman_parameter_eq_quarter_of_c11_eq_ten_c12 (P12 : ℝ) (hP12 : 0 < P12) :
    (10 * P12 + 8 * P12) / (7 * (10 * P12) + 2 * P12) = 1 / 4 := by
  field_simp
  ring

end ElasticRelationsOfTheDiamondLattice
